import Mathlib

/-!
# Peak temperature of a counterflow cooler and its first correction for conduction along the dividing plate

A steady counterflow cooler has two streams of capacity rate C and equal inlet temperature, coupled through a plate with total conductance K; N = K/C > 0. A uniform load W heats stream 1, entering at x = 0 (x is position divided by plate length L). Temperature rises are in units of W/C.

Without conduction along the plate, stream 1 follows θ₁ = (az+1/2)x − Nx²/2, where az = N/2 + 1/(2(1+N)) is the x-derivative of the streams' mean temperature at x = 0. This parabola's vertex has position xs and height P0; for N > √2 it is the peak inside the channel.

Conduction along the plate (conductivity k, cross-section A, insulated ends, equal coupling to both streams) adds λφ(x) to θ₁ away from the ends, to first order in λ = kA/(LC). P1 is the coefficient of λ in that peak. Both profiles are taken as given.
-/

open Real

namespace PeakTemperatureOfACounterflowCooler

/-- Without conduction along the plate, the temperature rise of stream 1 at its outlet x = 1 is (2+N)/(2(1+N)). -/
theorem outlet_temperature_rise (N : ℝ) (hN : 0 < N) :
    (N / 2 + 1 / (2 * (1 + N)) + 1 / 2) * 1 - N * 1 ^ 2 / 2 = (2 + N) / (2 * (1 + N)) := by
  field_simp
  ring

/-- At its vertex xs = (az + 1/2)/N, the temperature parabola of stream 1 has the value P0 = (N² + 2N + 2)²/(8N(1+N)²). -/
theorem temperature_parabola_vertex_height (N P0 az xs : ℝ) (hN : 0 < N)
    (eP0 : P0 = (N ^ 2 + 2 * N + 2) ^ 2 / (8 * N * (1 + N) ^ 2))
    (eaz : az = N / 2 + 1 / (2 * (1 + N))) (exs : xs = (az + 1 / 2) / N) :
    (N / 2 + 1 / (2 * (1 + N)) + 1 / 2) * xs - N * xs ^ 2 / 2 = P0 := by
  subst exs eaz eP0
  field_simp
  ring

/-- The expression az − Nx, the slope of the streams' mean temperature without conduction along the plate, equals −1/2 at x = xs. -/
theorem mean_temperature_slope_at_vertex (N az xs : ℝ) (hN : 0 < N) (eaz : az = N / 2 + 1 / (2 * (1 + N)))
    (exs : xs = (az + 1 / 2) / N) :
    az - N * xs = (-1) / 2 := by
  subst exs eaz
  field_simp
  ring

/-- The expression az·x − Nx²/2, the change in the streams' mean temperature from 0 to x without conduction along the plate, equals P0 − xs/2 at x = xs. -/
theorem mean_temperature_change_up_to_vertex (N P0 az xs : ℝ) (hN : 0 < N)
    (eP0 : P0 = (N ^ 2 + 2 * N + 2) ^ 2 / (8 * N * (1 + N) ^ 2))
    (eaz : az = N / 2 + 1 / (2 * (1 + N))) (exs : xs = (az + 1 / 2) / N) :
    az * xs - N * xs ^ 2 / 2 = P0 - xs / 2 := by
  subst exs eaz eP0
  field_simp
  ring

/-- At x = xs, the correction profile φ(x) = N²x/(2(1+N)²) − N(az·x − Nx²/2) + (az − Nx)/2 equals P1 = −[1 + N² − (N−1)/(N+1)³]/8. -/
theorem first_order_conduction_coefficient_at_vertex (N P1 az xs : ℝ) (hN : 0 < N) (eP1 : P1 = (-(1 + N ^ 2 - (N - 1) / (N + 1) ^ 3)) / 8)
    (eaz : az = N / 2 + 1 / (2 * (1 + N))) (exs : xs = (az + 1 / 2) / N) :
    N ^ 2 * xs / (2 * (1 + N) ^ 2) - N * ((N / 2 + 1 / (2 * (1 + N))) * xs - N * xs ^ 2 / 2) + (N / 2 + 1 / (2 * (1 + N)) - N * xs) / 2 = P1 := by
  subst exs eaz eP1
  field_simp
  ring

end PeakTemperatureOfACounterflowCooler
